import Mathlib

/-!
# Steady diffusion ahead of a moving front on a central-difference mesh

Arsenic diffuses in amorphous silicon ahead of a crystallisation front moving at constant speed v. In the frame of the front, the steady diffusion equation with constant diffusivity D is solved by central differences on a uniform mesh of spacing h. The mesh Péclet number is p = vh/D. Node i, counted from the front, has the concentration bb + aa·rpⁱ, where bb is the far concentration, aa the excess over it at the front, and rp the factor by which the excess changes per cell.

The symbols s0, s1 and s2 are the concentrations at nodes 0, 1 and 2 as read from a log, from which D = (vh/2)(s0 − s2)/(s0 − 2s1 + s2). For p ≥ 2, rounding errors of at most ε in these concentrations change D by a relative amount of at most (ε/aa)·G, to first order, with G = (2 + p)³/(4p²).
-/

open Real

namespace SteadyDiffusionAheadOfAMoving

/-- The factor per cell rp = (1 − p/2)/(1 + p/2) satisfies the characteristic equation of the steady central-difference equation. -/
theorem mesh_factor_solves_steady_difference_equation (p rp : ℝ) (hp : 0 < p) (erp : rp = (1 - p / 2) / (1 + p / 2)) :
    rp ^ 2 - 2 * rp + 1 + p / 2 * (rp ^ 2 - 1) = 0 := by
  subst erp
  field_simp
  ring

/-- For the mesh profile at nodes 0, 1 and 2, the concentration difference between nodes 0 and 2, divided by the second difference at node 1, equals 2/p. -/
theorem concentration_difference_ratio_eq_two_div_peclet (p aa bb rp : ℝ) (hp : 0 < p) (haa : 0 < aa) (hbb : 0 < bb)
    (hne : bb + aa - 2 * (bb + aa * rp) + (bb + aa * rp ^ 2) ≠ 0)
    (erp : rp = (1 - p / 2) / (1 + p / 2)) :
    (bb + aa - (bb + aa * rp ^ 2)) / (bb + aa - 2 * (bb + aa * rp) + (bb + aa * rp ^ 2)) = 2 / p := by
  subst erp
  grind

/-- The derivative of ln(s0 − s2) − ln(s0 − 2s1 + s2) with respect to the concentration s1 at node 1 is 2/(s0 − 2s1 + s2). -/
theorem deriv_log_difference_ratio_wrt_node_one (s0 s1 s2 : ℝ) (hs0 : 0 < s0) (hs1 : 0 < s1) (hs2 : 0 < s2) (hne : s0 - 2 * s1 + s2 ≠ 0) :
    deriv (fun s1 ↦ log (s0 - s2) - log (s0 - 2 * s1 + s2)) s1 = 2 / (s0 - 2 * s1 + s2) := by
  have hder : HasDerivAt (fun s1 ↦ log (s0 - s2) - log (s0 - 2 * s1 + s2)) _ s1 :=
    (((((hasDerivAt_id' _).const_mul 2).const_sub s0).add_const s2).log hne).const_sub (log (s0 - s2))
  rw [hder.deriv]
  ring

/-- The derivative of 3 ln(2 + p) − 2 ln p, which is ln G up to a constant, with respect to the mesh Péclet number p is (p − 4)/(p(2 + p)). -/
theorem deriv_log_rounding_error_factor_wrt_peclet (p : ℝ) (hp : 0 < p) :
    deriv (fun p ↦ 3 * log (2 + p) - 2 * log p) p = (p - 4) / (p * (2 + p)) := by
  have hder : HasDerivAt (fun p ↦ 3 * log (2 + p) - 2 * log p) _ p :=
    ((((hasDerivAt_id' _).const_add 2).log (by positivity)).const_mul 3).fun_sub (((hasDerivAt_id' _).log (by positivity)).const_mul 2)
  rw [hder.deriv]
  field_simp
  ring

end SteadyDiffusionAheadOfAMoving
